import Mathlib

/-!
# Substitutional carbon in growing Si:C films: response to temperature and growth rate

Every carbon atom retained in a growing Si:C film enters on a substitutional site. While exposed at the surface, it converts irreversibly to a non-substitutional form at the first-order rate k = v·exp(−en/th). Conversion stops once the film has grown by the thickness w. Here th is the absolute temperature, v the rate prefactor and en the activation energy of conversion divided by Boltzmann's constant.

The exposure x is k·w divided by the growth rate (film thickness per time), and the substitutional fraction of the retained carbon is exp(−x). In log_exposure_temperature_slope the growth rate is g·exp(−eg/th), where g is its prefactor and eg its activation energy divided by Boltzmann's constant. In the other theorems g is the growth rate itself.
-/

open Real

namespace SubstitutionalCarbonInGrowingSiC

/-- For a thermally activated growth rate, the temperature derivative of the logarithm of the exposure, multiplied by the square of the temperature, equals the difference en − eg. -/
theorem log_exposure_temperature_slope (w g v en eg th : ℝ) (hw : 0 < w) (hg : 0 < g) (hv : 0 < v) (hen : 0 < en) (heg : 0 < eg)
    (hth : 0 < th) :
    th ^ 2 * deriv (fun th ↦ log (v * w * exp ((-en) / th) / (g * exp ((-eg) / th)))) th = en - eg := by
  have hder : HasDerivAt (fun th ↦ log (v * w * exp ((-en) / th) / (g * exp ((-eg) / th)))) _ th :=
    ((((hasDerivAt_const _ (-en)).fun_div (hasDerivAt_id' _) (by positivity)).exp.const_mul (v * w)).fun_div (((hasDerivAt_const _ (-eg)).fun_div (hasDerivAt_id' _) (by positivity)).exp.const_mul g) (by positivity)).log (by positivity)
  rw [hder.deriv]
  field_simp
  ring

/-- At fixed growth rate, the derivative of the substitutional fraction with respect to temperature is minus the fraction times the exposure times en/th². -/
theorem substitutional_fraction_temperature_derivative (w g v en th : ℝ) (hw : 0 < w) (hg : 0 < g) (hv : 0 < v) (hen : 0 < en) (hth : 0 < th) :
    deriv (fun th ↦ exp ((-(v * w / g)) * exp ((-en) / th))) th = (-exp ((-(v * w / g)) * exp ((-en) / th))) * (v * w / g) * exp ((-en) / th) * en / th ^ 2 := by
  have hder : HasDerivAt (fun th ↦ exp ((-(v * w / g)) * exp ((-en) / th))) _ th :=
    (((hasDerivAt_const _ (-en)).fun_div (hasDerivAt_id' _) (by positivity)).exp.const_mul (-(v * w / g))).exp
  rw [hder.deriv]
  ring

/-- At a fixed conversion rate, the derivative of the substitutional fraction with respect to the growth rate, multiplied by the growth rate, equals x·exp(−x), where x = k·w/g is the exposure. -/
theorem substitutional_fraction_growth_rate_response (k w g : ℝ) (hk : 0 < k) (hw : 0 < w) (hg : 0 < g) :
    deriv (fun g ↦ exp ((-k) * w / g)) g * g = k * w / g * exp ((-k) * w / g) := by
  have hder : HasDerivAt (fun g ↦ exp ((-k) * w / g)) _ g :=
    ((hasDerivAt_const _ ((-k) * w)).fun_div (hasDerivAt_id' _) (by positivity)).exp
  rw [hder.deriv]
  field_simp
  ring

end SubstitutionalCarbonInGrowingSiC
